import Mathlib

/-!
# Field matching at the wall of a metal-slot plasmon waveguide

A dielectric of relative permittivity D fills the slot |x| < W/2 between two semi-infinite metal walls, so W is the full slot width and x is the transverse coordinate. The media are local, isotropic and nonmagnetic, and k = 2π/λ is the vacuum wavenumber. For a transverse-magnetic mode, continuity of H_y and E_z makes (∂H_y/∂x)/(εH_y) continuous at each wall, where ε is the local relative permittivity. The mode with even H_y has H_y ∝ cosh(kUx) in the slot and H_y ∝ exp(−kU(x − W/2)) in the right wall. In each profile kU is the transverse decay constant of that medium: U stands for the dielectric's dimensionless constant in the first theorem and for the metal's in the second. In the theorems k, U, W and D are positive real numbers.
-/

open Real

namespace FieldMatchingAtTheWallOf

/-- For the even slot profile H_y = cosh(kUx), the quantity (∂H_y/∂x)/(D·H_y) at the wall x = W/2 equals kU·tanh(kUW/2)/D. -/
theorem slot_cosh_profile_matching_quantity_at_wall (k U W D : ℝ) (hk : 0 < k) (hU : 0 < U) (hW : 0 < W) (hD : 0 < D) :
    deriv (fun x ↦ cosh (k * U * x)) (W / 2) / (D * cosh (k * U * (W / 2))) = k * U * tanh (k * U * W / 2) / D := by
  have hder : HasDerivAt (fun x ↦ cosh (k * U * x)) _ (W / 2) :=
    ((hasDerivAt_id' _).const_mul (k * U)).cosh
  rw [hder.deriv]
  rw [Real.tanh_eq_sinh_div_cosh]
  field_simp

/-- The decaying profile H_y = exp(−kU(x − W/2)) used in the metal has logarithmic derivative (∂H_y/∂x)/H_y equal to −kU at every x > 0. -/
theorem metal_decaying_profile_log_derivative (x k U W : ℝ) (hx : 0 < x) (hk : 0 < k) (hU : 0 < U) (hW : 0 < W) :
    deriv (fun x ↦ exp ((-k) * U * (x - W / 2))) x / exp ((-k) * U * (x - W / 2)) = (-k) * U := by
  have hder : HasDerivAt (fun x ↦ exp ((-k) * U * (x - W / 2))) _ x :=
    (((hasDerivAt_id' _).sub_const (W / 2)).const_mul ((-k) * U)).exp
  rw [hder.deriv]
  field_simp

end FieldMatchingAtTheWallOf
